import Mathlib

/-!
# Radial density of Li⁺ donors around a B⁻ acceptor in silicon

Mobile Li⁺ donors in boron-doped silicon are attracted by immobile B⁻ acceptors. The donors are in thermal equilibrium at temperature T, obey classical statistics and move in a continuum with the static permittivity ε of the crystal. At distance r from an acceptor, a donor has the Coulomb energy −e²/(4πεr), where e is the elementary charge. Interactions between donors and screening are neglected. The length L = e²/(4πεk_BT), with the Boltzmann constant k_B, is the distance at which the Coulomb energy has the magnitude k_BT. Outside the distance of closest approach, the radial density of donors around an acceptor is proportional to r² exp(L/r), the product of the geometric factor r² and the Boltzmann factor.
-/

open Real

namespace RadialDensityOfLiDonorsAround

/-- For positive r and L, the derivative of the radial density r² exp(L/r) with respect to the distance r is (2r − L) exp(L/r). The constant prefactor of the density is omitted. -/
theorem deriv_radial_pair_density (r L : ℝ) (hr : 0 < r) (hL : 0 < L) :
    deriv (fun r ↦ r ^ 2 * exp (L / r)) r = (2 * r - L) * exp (L / r) := by
  have hder : HasDerivAt (fun r ↦ r ^ 2 * exp (L / r)) _ r :=
    ((hasDerivAt_id' _).fun_pow 2).fun_mul ((hasDerivAt_const _ L).fun_div (hasDerivAt_id' _) (by positivity)).exp
  rw [hder.deriv]
  field_simp
  ring

/-- At the distance L/2 from the acceptor, the radial density r² exp(L/r), without its constant prefactor, has the value L² exp(2)/4. -/
theorem radial_pair_density_at_half_coulomb_length (L : ℝ) (hL : 0 < L) :
    (L / 2) ^ 2 * exp (L / (L / 2)) = L ^ 2 * exp 2 / 4 := by
  field_simp
  ring

end RadialDensityOfLiDonorsAround
